import Mathlib

/-!
# Current at a contact edge: insulating condition, sector error and mesh extrapolation

In a uniform two-dimensional conductor, an ideal contact ends within an otherwise insulating side. Take polar coordinates r and th about this edge, with th = 0 along the contact and th = π along the insulating surface. The potential's leading deviation from the contact value is proportional to s = √r sin(th/2).

Linear finite elements have a constant gradient on each triangle. A sector at the edge with radius rad and opening angle ang0 has area ang0·rad²/2. Over it, ∫|∇s|² = ang0·rad/4 and |∫∇s| = (4/3)(√rad)³ sin(ang0/4). The least integrated squared error of a constant vector approximating ∇s is ∫|∇s|² − |∫∇s|²/area. These expressions are taken as given.

On a square grid with spacing 1/nn in units of the conductor's thickness, the conductance error is assumed to have the first-order form Cc/nn, with Cc a positive constant.
-/

open Real

namespace CurrentAtAContactEdgeInsulating

/-- For r > 0, the derivative of √r sin(th/2) with respect to th vanishes on the insulating surface th = π. This is written as the derivative plus 1 being equal to 1. -/
theorem edge_mode_angular_derivative_vanishes_on_insulator (r : ℝ) (hr : 0 < r) :
    deriv (fun th ↦ √r * sin (th / 2)) π + 1 = 1 := by
  have hder : HasDerivAt (fun th ↦ √r * sin (th / 2)) _ π :=
    ((hasDerivAt_id' _).div_const 2).sin.const_mul (√r)
  rw [hder.deriv]
  norm_num

/-- For a sector of positive radius and angle, the expression ∫|∇s|² − |∫∇s|²/area, with the given values inserted, equals rad·[ang0/4 − 32 sin²(ang0/4)/(9·ang0)]. -/
theorem sector_gradient_error_closed_form (rad ang0 : ℝ) (hrad : 0 < rad) (hang0 : 0 < ang0) :
    ang0 * rad / 4 - (4 / 3 * (√rad) ^ 3 * sin (ang0 / 4)) ^ 2 / (ang0 * rad ^ 2 / 2) = rad * (ang0 / 4 - 32 * (sin (ang0 / 4)) ^ 2 / (9 * ang0)) := by
  grind

/-- For errors Cc/nn on the coarse grid and Cc/(2·nn) on the grid of half the spacing, the second-order extrapolation (4·fine − coarse)/3 leaves two thirds of the error on the finer grid. -/
theorem second_order_extrapolation_leaves_two_thirds_of_first_order_error (nn Cc : ℝ) (hnn : 0 < nn) (hCc : 0 < Cc) :
    (4 * Cc / (2 * nn) - Cc / nn) / 3 = 2 / 3 * Cc / (2 * nn) := by
  ring

end CurrentAtAContactEdgeInsulating
